import Mathlib

/-!
# Green's function and self-energy of the Hubbard atom

The Hubbard atom is one site with K = H−μN = Un↑n↓−μ(n↑+n↓), taken at temperature T→0 with ħ=1. In the theorems, u is the repulsion U>0, m is the chemical potential μ, n is the mean occupation of the opposite spin, and z is the frequency measured from μ, here real. The Green's function of one spin is taken as given: G(z) = (1−n)/(z+m) + n/(z+m−u). The Dyson equation defines the self-energy Σ(z) = z+m−1/G(z). In the Mott gap 0<m<u the occupation is n=1/2, and s stands for u/2−m, the zero of G, midway between its poles s−u/2 and s+u/2. A prime denotes d/dz. The product GΣ′, continued to imaginary frequency, is the integrand of the Luttinger integral. Denominators are assumed nonzero.
-/

open Real

namespace GreenSFunctionAndSelfEnergy

/-- For positive z, m, u and n, the Dyson equation gives the self-energy Σ(z) = un + u²n(1−n)/(z+m−(1−n)u). -/
theorem self_energy_from_dyson_equation (z m u n : ℝ) (hz : 0 < z) (hm : 0 < m) (hu : 0 < u) (hn : 0 < n)
    (hne : (1 - n) / (z + m) + n / (z + m - u) ≠ 0) (hne1 : z + m - u ≠ 0)
    (hne2 : z + m - (1 - n) * u ≠ 0) :
    z + m - 1 / ((1 - n) / (z + m) + n / (z + m - u)) = u * n + u ^ 2 * n * (1 - n) / (z + m - (1 - n) * u) := by
  grind

/-- For n = 1/2 and positive z, m and u, the Dyson equation gives Σ(z) = u/2 + (u²/4)/(z−(u/2−m)). -/
theorem self_energy_at_half_occupation (z m u : ℝ) (hz : 0 < z) (hm : 0 < m) (hu : 0 < u)
    (hne : 1 / (2 * (z + m)) + 1 / (2 * (z + m - u)) ≠ 0) (hne1 : 2 * (z + m - u) ≠ 0)
    (hne2 : z - (u / 2 - m) ≠ 0) :
    z + m - 1 / (1 / (2 * (z + m)) + 1 / (2 * (z + m - u))) = u / 2 + u ^ 2 / 4 / (z - (u / 2 - m)) := by
  grind

/-- For n = 1/2 and positive m and u, the Green's function has slope −4/u² at its zero z = u/2−m. -/
theorem green_function_slope_at_its_zero (m u : ℝ) (hm : 0 < m) (hu : 0 < u) (hne : 2 * (u / 2 - m + m) ≠ 0)
    (hne1 : 2 * (u / 2 - m + m - u) ≠ 0) :
    deriv (fun z ↦ 1 / (2 * (z + m)) + 1 / (2 * (z + m - u))) (u / 2 - m) = (-4) / u ^ 2 := by
  have hder : HasDerivAt (fun z ↦ 1 / (2 * (z + m)) + 1 / (2 * (z + m - u))) _ (u / 2 - m) :=
    ((hasDerivAt_const _ 1).fun_div (((hasDerivAt_id' _).add_const m).const_mul 2) (by positivity)).fun_add ((hasDerivAt_const _ 1).fun_div ((((hasDerivAt_id' _).add_const m).sub_const u).const_mul 2) (by positivity))
  rw [hder.deriv]
  ring

/-- The self-energy in the gap, Σ(z) = u/2 + (u²/4)/(z−s), has slope −1 at z = s+u/2, the upper pole of G. -/
theorem self_energy_slope_at_upper_pole (u s : ℝ) (hu : 0 < u) (hne : s + u / 2 - s ≠ 0) :
    deriv (fun z ↦ u / 2 + u ^ 2 / 4 / (z - s)) (s + u / 2) = -1 := by
  have hder : HasDerivAt (fun z ↦ u / 2 + u ^ 2 / 4 / (z - s)) _ (s + u / 2) :=
    ((hasDerivAt_const _ (u ^ 2 / 4)).fun_div ((hasDerivAt_id' _).sub_const s) (by positivity)).const_add (u / 2)
  rw [hder.deriv]
  grind

/-- The self-energy in the gap, Σ(z) = u/2 + (u²/4)/(z−s), has slope −1 at z = s−u/2, the lower pole of G. -/
theorem self_energy_slope_at_lower_pole (u s : ℝ) (hu : 0 < u) (hne : s - u / 2 - s ≠ 0) :
    deriv (fun z ↦ u / 2 + u ^ 2 / 4 / (z - s)) (s - u / 2) = -1 := by
  have hder : HasDerivAt (fun z ↦ u / 2 + u ^ 2 / 4 / (z - s)) _ (s - u / 2) :=
    ((hasDerivAt_const _ (u ^ 2 / 4)).fun_div ((hasDerivAt_id' _).sub_const s) (by positivity)).const_add (u / 2)
  rw [hder.deriv]
  grind

/-- For n = 1/2 and positive m and u with m ≠ u, the Green's function at the chemical potential is G(0) = (u/2−m)/(m(u−m)). -/
theorem green_function_at_chemical_potential (m u : ℝ) (hm : 0 < m) (hu : 0 < u) (hne : 2 * (0 + m) ≠ 0) (hne1 : 2 * (0 + m - u) ≠ 0)
    (hne2 : m * (u - m) ≠ 0) :
    1 / (2 * (0 + m)) + 1 / (2 * (0 + m - u)) = (u / 2 - m) / (m * (u - m)) := by
  grind

/-- For positive z, m, u and n, the Green's function times the derivative of the self-energy is GΣ′ = 1/(z+m−(1−n)u) − n/(z+m) − (1−n)/(z+m−u). -/
theorem green_times_self_energy_slope_partial_fractions (z m u n : ℝ) (hz : 0 < z) (hm : 0 < m) (hu : 0 < u) (hn : 0 < n) (hne : z + m - u ≠ 0)
    (hne1 : z + m - (1 - n) * u ≠ 0) :
    ((1 - n) / (z + m) + n / (z + m - u)) * deriv (fun z ↦ u * n + u ^ 2 * n * (1 - n) / (z + m - (1 - n) * u)) z = 1 / (z + m - (1 - n) * u) - n / (z + m) - (1 - n) / (z + m - u) := by
  have hder : HasDerivAt (fun z ↦ u * n + u ^ 2 * n * (1 - n) / (z + m - (1 - n) * u)) _ z :=
    ((hasDerivAt_const _ (u ^ 2 * n * (1 - n))).fun_div (((hasDerivAt_id' _).add_const m).sub_const ((1 - n) * u)) hne1).const_add (u * n)
  rw [hder.deriv]
  field_simp
  ring

/-- With the forms in the gap, G(z) = (z−s)/((z−s)²−u²/4) and Σ(z) = u/2 + (u²/4)/(z−s), the product GΣ′ equals −(u²/4)/[(z−s)((z−s)²−u²/4)] for z > 0. -/
theorem green_times_self_energy_slope_in_gap (z u s : ℝ) (hz : 0 < z) (hu : 0 < u) (hne : (z - s) ^ 2 - u ^ 2 / 4 ≠ 0)
    (hne1 : z - s ≠ 0) (hne2 : (z - s) * ((z - s) ^ 2 - u ^ 2 / 4) ≠ 0) :
    (z - s) / ((z - s) ^ 2 - u ^ 2 / 4) * deriv (fun z ↦ u / 2 + u ^ 2 / 4 / (z - s)) z = (-(u ^ 2 / 4)) / ((z - s) * ((z - s) ^ 2 - u ^ 2 / 4)) := by
  have hder : HasDerivAt (fun z ↦ u / 2 + u ^ 2 / 4 / (z - s)) _ z :=
    ((hasDerivAt_const _ (u ^ 2 / 4)).fun_div ((hasDerivAt_id' _).sub_const s) hne1).const_add (u / 2)
  rw [hder.deriv]
  field_simp
  ring

/-- For z > 0, the expression −(u²/4)/[(z−s)((z−s)²−u²/4)] for GΣ′ in the gap splits into three simple fractions. The coefficient is 1 at s, the zero of G, and −1/2 at each of its poles s−u/2 and s+u/2. -/
theorem green_times_self_energy_slope_in_gap_partial_fractions (z u s : ℝ) (hz : 0 < z) (hu : 0 < u) (hne : (z - s) * ((z - s) ^ 2 - u ^ 2 / 4) ≠ 0)
    (hne1 : z - s ≠ 0) (hne2 : z - (s - u / 2) ≠ 0) (hne3 : z - (s + u / 2) ≠ 0) :
    (-(u ^ 2 / 4)) / ((z - s) * ((z - s) ^ 2 - u ^ 2 / 4)) = 1 / (z - s) - 1 / 2 / (z - (s - u / 2)) - 1 / 2 / (z - (s + u / 2)) := by
  grind

end GreenSFunctionAndSelfEnergy
